import Mathlib

/-!
# Silicon interstitials and the oxidation rate of SiC

Silicon carbide oxidises at the interface z = 0 and emits ν silicon interstitials per SiC unit consumed, all into an oxide of thickness w. There they diffuse with diffusivity D and react with O₂, with a uniform first-order loss coefficient K. The profile is steady, motion of the oxide is neglected, and the concentration is zero at the outer surface z = w. With the decay length l = √(D/K), the concentration divided by its interface value is sinh((w − z)/l)/sinh(w/l).

The oxidation rate, in SiC units per area and time, falls linearly with the interface concentration, from q without interstitials to zero at the concentration Cₛ. This gives the rate q/(1 + bq) with b = νl tanh(w/l)/(D Cₛ).
-/

open Real

namespace SiliconInterstitialsAndTheOxidationRate

/-- At the interface, the interstitial concentration divided by its interface value falls with depth z at the rate 1/(l tanh(w/l)). -/
theorem interstitial_profile_slope_at_interface (w l : ℝ) (hw : 0 < w) (hl : 0 < l) :
    -deriv (fun z ↦ sinh ((w - z) / l) / sinh (w / l)) 0 = 1 / (l * tanh (w / l)) := by
  have hder : HasDerivAt (fun z ↦ sinh ((w - z) / l) / sinh (w / l)) _ 0 :=
    (((hasDerivAt_id' _).const_sub w).div_const l).sinh.div_const (sinh (w / l))
  rw [hder.deriv]
  simp only [Real.sinh_eq, Real.cosh_eq, Real.tanh_eq_sinh_div_cosh]
  field_simp
  ring

/-- With b held fixed, the derivative of the logarithm of the oxidation rate q/(1 + bq) with respect to ln q is 1/(1 + bq). -/
theorem log_sensitivity_of_oxidation_rate (q b : ℝ) (hq : 0 < q) (hb : 0 < b) :
    q * deriv (fun q ↦ log (q / (1 + b * q))) q = 1 / (1 + b * q) := by
  have hder : HasDerivAt (fun q ↦ log (q / (1 + b * q))) _ q :=
    ((hasDerivAt_id' _).fun_div (((hasDerivAt_id' _).const_mul b).const_add 1) (by positivity)).log (by positivity)
  rw [hder.deriv]
  field_simp
  ring

end SiliconInterstitialsAndTheOxidationRate
